import Mathlib

/-!
# Reaction at the edges of adsorbate islands and rows

An adsorbate on a surface reacts only at the edges of its islands, and each reacting edge recedes at the constant speed vs. Coverage is the number of adsorbed particles per surface site; ti is its uniform value inside an island or row, and t is the time since the start. In one case the islands are equal disks, Ns per surface area, with initial total coverage q0. In the other they are equal straight rows, nr per surface area, with fixed width ws and initial length ell, which react at both ends and not along their sides. The number of islands or rows is fixed until they vanish. For two circular islands of possibly different size, a and b are the radii.
-/

open Real

namespace ReactionAtTheEdgesOfAdsorbate

/-- For circular islands with the coverage (√q0 − vs·t·√(π·Ns·ti))², the time derivative of the coverage is −2·vs·√(π·Ns·ti) times the expression inside the square. -/
theorem deriv_coverage_circular_islands (ti q0 Ns vs t : ℝ) (hti : 0 < ti) (hq0 : 0 < q0) (hNs : 0 < Ns) (hvs : 0 < vs)
    (ht : 0 < t) :
    deriv (fun t ↦ (√q0 - vs * t * √(π * Ns * ti)) ^ 2) t = (-2) * vs * √(π * Ns * ti) * (√q0 - vs * t * √(π * Ns * ti)) := by
  have hder : HasDerivAt (fun t ↦ (√q0 - vs * t * √(π * Ns * ti)) ^ 2) _ t :=
    ((((hasDerivAt_id' _).const_mul vs).mul_const (√(π * Ns * ti))).const_sub (√q0)).fun_pow 2
  rw [hder.deriv]
  ring

/-- For rows with the coverage ti·nr·ws·ell·(1 − 2·vs·t/ell), the reaction rate, which is minus the time derivative of the coverage, has the constant value 2·nr·ws·ti·vs. -/
theorem row_reaction_rate_constant (ti vs t ell nr ws : ℝ) (hti : 0 < ti) (hvs : 0 < vs) (ht : 0 < t) (hell : 0 < ell)
    (hnr : 0 < nr) (hws : 0 < ws) :
    -deriv (fun t ↦ ti * nr * ws * ell * (1 - 2 * vs * t / ell)) t = 2 * nr * ws * ti * vs := by
  have hder : HasDerivAt (fun t ↦ ti * nr * ws * ell * (1 - 2 * vs * t / ell)) _ t :=
    ((((hasDerivAt_id' _).const_mul (2 * vs)).div_const ell).const_sub 1).const_mul (ti * nr * ws * ell)
  rw [hder.deriv]
  field_simp

/-- For two islands with radii a and b, the mean of the squared radii minus the square of the mean radius equals the square of half the difference of the radii. -/
theorem variance_of_two_island_radii (a b : ℝ) (ha : 0 < a) (hb : 0 < b) :
    (a ^ 2 + b ^ 2) / 2 - ((a + b) / 2) ^ 2 = ((a - b) / 2) ^ 2 := by
  ring

end ReactionAtTheEdgesOfAdsorbate
